import Mathlib

/-!
# Electrostatic force and pull-in voltage of a centred plate under constant load

A rigid conducting plate at potential zero moves along its normal between two fixed parallel electrodes, both at potential Vs. The gaps are vacuum, and fringing fields are neglected. x is the displacement of the plate from the midpoint, gs the gap on each side at x = 0, As the facing area on each side, and ep the vacuum permittivity.

A linear suspension of stiffness k, with its rest position at the midpoint, holds the plate, and a constant force F > 0 acts on it along +x. The dimensionless load is f = F/(k·gs), and v is the squared voltage divided by the squared pull-in voltage at F = 0. Equilibrium at displacement x requires v = (1 − f/u)(1 − u²)² with u = x/gs. In the second theorem, u is the value of x/gs at pull-in, where f = 4u³/(1 + 3u²).
-/

open Real

namespace ElectrostaticForceAndPullInVoltage

/-- The derivative of half the total capacitance times the squared voltage, with respect to the displacement x at fixed voltage, equals the closed expression 2·ep·As·Vs²·gs·x/(gs² − x²)² for the electrostatic force. -/
theorem deriv_half_capacitance_mul_voltage_sq_eq_force (x gs As Vs ep : ℝ) (hx : 0 < x) (hgs : 0 < gs) (hAs : 0 < As) (hVs : 0 < Vs)
    (hep : 0 < ep) (hne : gs - x ≠ 0) (hne1 : (gs ^ 2 - x ^ 2) ^ 2 ≠ 0) :
    deriv (fun x ↦ ep * As * Vs ^ 2 / 2 * (1 / (gs - x) + 1 / (gs + x))) x = 2 * ep * As * Vs ^ 2 * gs * x / (gs ^ 2 - x ^ 2) ^ 2 := by
  have hder : HasDerivAt (fun x ↦ ep * As * Vs ^ 2 / 2 * (1 / (gs - x) + 1 / (gs + x))) _ x :=
    (((hasDerivAt_const _ 1).fun_div ((hasDerivAt_id' _).const_sub gs) hne).fun_add ((hasDerivAt_const _ 1).fun_div ((hasDerivAt_id' _).const_add gs) (by positivity))).const_mul (ep * As * Vs ^ 2 / 2)
  rw [hder.deriv]
  grind

/-- With the pull-in load f = 4u³/(1 + 3u²) inserted, the equilibrium expression (1 − f/u)(1 − u²)² for the squared voltage ratio becomes (1 − u²)³/(1 + 3u²). -/
theorem equilibrium_voltage_sq_at_pull_in_load (u : ℝ) (hu : 0 < u) :
    (1 - 4 * u ^ 3 / (1 + 3 * u ^ 2) / u) * (1 - u ^ 2) ^ 2 = (1 - u ^ 2) ^ 3 / (1 + 3 * u ^ 2) := by
  field_simp
  ring

end ElectrostaticForceAndPullInVoltage
